import Mathlib

/-!
# Geometrically distributed adatom jumps on a ring of four sites

An adatom on a row of equivalent sites makes independent, instantaneous jumps at total rate gs, left or right equally often. It passes each site reached with probability p (0 < p < 1 here), so length n has probability (1−p)pⁿ⁻¹. Labelling sites modulo 4 gives a ring. With Zs = (1+p)(1+p²), lengths r, r+4, … (r = 1,…,4) have total probability pʳ⁻¹/Zs. The rate to each neighbouring label is us, to the opposite label vs. P0s, P1s, P2s are the occupation probabilities of labels 0, 1 (equally 3), 2 at time ts, starting from 0. g1s and g2s are the relaxation rates of waves with periods four and two sites; their reciprocals are relaxation times. Ds = gs(1+p)/(2(1−p)²) is the row's diffusion coefficient divided by the squared site spacing, and ss = (1−p)/(1+p). The closed forms enter as hypotheses.
-/

open Real

namespace GeometricallyDistributedAdatomJumpsOnA

/-- The factor (1−p)/(1−p⁴), common to the probabilities of the four classes of jump lengths modulo 4, equals 1/Zs. -/
theorem jump_class_prefactor_simplifies (p Zs : ℝ) (hp : 0 < p) (hne : 1 - p ^ 4 ≠ 0) (eZs : Zs = (1 + p) * (1 + p ^ 2)) :
    (1 - p) / (1 - p ^ 4) = 1 / Zs := by
  subst eZs
  field_simp
  ring

/-- Half the total jump rate times the probability (1+p²)/Zs of an odd jump length equals the rate us = gs/(2(1+p)) to each neighbouring label. -/
theorem neighbour_rate_from_odd_jumps (p gs Zs us : ℝ) (hp : 0 < p) (hgs : 0 < gs) (eZs : Zs = (1 + p) * (1 + p ^ 2))
    (eus : us = gs / (2 * (1 + p))) :
    gs * (1 + p ^ 2) / (2 * Zs) = us := by
  subst eus eZs
  field_simp

/-- The rates to the two neighbouring labels, the rate to the opposite label and the rate gs·p³/Zs of jumps that leave the label unchanged add up to the total rate gs. -/
theorem ring_rates_sum_to_total_rate (p gs Zs us vs : ℝ) (hp : 0 < p) (hgs : 0 < gs) (eZs : Zs = (1 + p) * (1 + p ^ 2))
    (eus : us = gs / (2 * (1 + p))) (evs : vs = gs * p / Zs) :
    2 * us + vs + gs * p ^ 3 / Zs = gs := by
  subst evs eus eZs
  field_simp
  ring

/-- The closed-form occupation of the starting label satisfies its master equation: its time derivative is −(2us+vs)·P0s + 2us·P1s + vs·P2s. -/
theorem start_site_occupation_obeys_master_equation (p gs ts g1s g2s P0s P1s P2s us Zs vs : ℝ) (hp : 0 < p) (hgs : 0 < gs) (hts : 0 < ts)
    (eg1s : g1s = gs * (1 + p) / (1 + p ^ 2)) (eg2s : g2s = 2 * gs / (1 + p))
    (eP0s : P0s = 1 / 4 + exp ((-g1s) * ts) / 2 + exp ((-g2s) * ts) / 4)
    (eP1s : P1s = 1 / 4 - exp ((-g2s) * ts) / 4)
    (eP2s : P2s = 1 / 4 - exp ((-g1s) * ts) / 2 + exp ((-g2s) * ts) / 4)
    (eus : us = gs / (2 * (1 + p))) (eZs : Zs = (1 + p) * (1 + p ^ 2))
    (evs : vs = gs * p / Zs) :
    deriv (fun ts ↦ 1 / 4 + exp ((-(gs * (1 + p) / (1 + p ^ 2))) * ts) / 2 + exp ((-(2 * gs / (1 + p))) * ts) / 4) ts = (-(2 * us + vs)) * P0s + 2 * us * P1s + vs * P2s := by
  subst evs eZs eus eP2s eP1s eP0s eg2s eg1s
  have hder : HasDerivAt (fun ts ↦ 1 / 4 + exp ((-(gs * (1 + p) / (1 + p ^ 2))) * ts) / 2 + exp ((-(2 * gs / (1 + p))) * ts) / 4) _ ts :=
    ((((hasDerivAt_id' _).const_mul (-(gs * (1 + p) / (1 + p ^ 2)))).exp.div_const 2).const_add (1 / 4)).fun_add (((hasDerivAt_id' _).const_mul (-(2 * gs / (1 + p)))).exp.div_const 4)
  rw [hder.deriv]
  field_simp
  ring

/-- The closed-form occupation of a neighbouring label satisfies its master equation, with labels 1 and 3 equally occupied: its time derivative is −2us·P1s + us·P0s + us·P2s. -/
theorem neighbour_site_occupation_obeys_master_equation (p gs ts g1s g2s P0s P1s P2s us : ℝ) (hp : 0 < p) (hgs : 0 < gs) (hts : 0 < ts)
    (eg1s : g1s = gs * (1 + p) / (1 + p ^ 2)) (eg2s : g2s = 2 * gs / (1 + p))
    (eP0s : P0s = 1 / 4 + exp ((-g1s) * ts) / 2 + exp ((-g2s) * ts) / 4)
    (eP1s : P1s = 1 / 4 - exp ((-g2s) * ts) / 4)
    (eP2s : P2s = 1 / 4 - exp ((-g1s) * ts) / 2 + exp ((-g2s) * ts) / 4)
    (eus : us = gs / (2 * (1 + p))) :
    deriv (fun ts ↦ 1 / 4 - exp ((-(2 * gs / (1 + p))) * ts) / 4) ts = (-2) * us * P1s + us * P0s + us * P2s := by
  subst eus eP2s eP1s eP0s eg2s eg1s
  have hder : HasDerivAt (fun ts ↦ 1 / 4 - exp ((-(2 * gs / (1 + p))) * ts) / 4) _ ts :=
    (((hasDerivAt_id' _).const_mul (-(2 * gs / (1 + p)))).exp.div_const 4).const_sub (1 / 4)
  rw [hder.deriv]
  field_simp
  ring

/-- The closed-form occupation of the opposite label satisfies its master equation: its time derivative is −(2us+vs)·P2s + 2us·P1s + vs·P0s. -/
theorem opposite_site_occupation_obeys_master_equation (p gs ts g1s g2s P0s P1s P2s us Zs vs : ℝ) (hp : 0 < p) (hgs : 0 < gs) (hts : 0 < ts)
    (eg1s : g1s = gs * (1 + p) / (1 + p ^ 2)) (eg2s : g2s = 2 * gs / (1 + p))
    (eP0s : P0s = 1 / 4 + exp ((-g1s) * ts) / 2 + exp ((-g2s) * ts) / 4)
    (eP1s : P1s = 1 / 4 - exp ((-g2s) * ts) / 4)
    (eP2s : P2s = 1 / 4 - exp ((-g1s) * ts) / 2 + exp ((-g2s) * ts) / 4)
    (eus : us = gs / (2 * (1 + p))) (eZs : Zs = (1 + p) * (1 + p ^ 2))
    (evs : vs = gs * p / Zs) :
    deriv (fun ts ↦ 1 / 4 - exp ((-(gs * (1 + p) / (1 + p ^ 2))) * ts) / 2 + exp ((-(2 * gs / (1 + p))) * ts) / 4) ts = (-(2 * us + vs)) * P2s + 2 * us * P1s + vs * P0s := by
  subst evs eZs eus eP2s eP1s eP0s eg2s eg1s
  have hder : HasDerivAt (fun ts ↦ 1 / 4 - exp ((-(gs * (1 + p) / (1 + p ^ 2))) * ts) / 2 + exp ((-(2 * gs / (1 + p))) * ts) / 4) _ ts :=
    ((((hasDerivAt_id' _).const_mul (-(gs * (1 + p) / (1 + p ^ 2)))).exp.div_const 2).const_sub (1 / 4)).fun_add (((hasDerivAt_id' _).const_mul (-(2 * gs / (1 + p)))).exp.div_const 4)
  rw [hder.deriv]
  field_simp
  ring

/-- The two relaxation times of the ring differ by 1/g1s − 1/g2s = (1−p)²/(2gs(1+p)). -/
theorem relaxation_time_difference (p gs g1s g2s : ℝ) (hp : 0 < p) (hgs : 0 < gs) (eg1s : g1s = gs * (1 + p) / (1 + p ^ 2))
    (eg2s : g2s = 2 * gs / (1 + p)) :
    1 / g1s - 1 / g2s = (1 - p) ^ 2 / (2 * gs * (1 + p)) := by
  subst eg2s eg1s
  field_simp
  ring

/-- The reciprocal of four times the difference of the ring's two relaxation times equals Ds, the expression for the row's diffusion coefficient divided by the squared site spacing. -/
theorem diffusion_coefficient_from_relaxation_times (p gs Ds g1s g2s : ℝ) (hp : 0 < p) (hgs : 0 < gs) (hne : 2 * (1 - p) ^ 2 ≠ 0)
    (hne1 : 4 * (1 / g1s - 1 / g2s) ≠ 0) (eDs : Ds = gs * (1 + p) / (2 * (1 - p) ^ 2))
    (eg1s : g1s = gs * (1 + p) / (1 + p ^ 2)) (eg2s : g2s = 2 * gs / (1 + p)) :
    1 / (4 * (1 / g1s - 1 / g2s)) = Ds := by
  subst eg2s eg1s eDs
  field_simp
  ring

/-- The ratio g2s/g1s, which is the relaxation time of the period-four wave divided by that of the period-two wave, equals 1 + ss². -/
theorem relaxation_time_ratio (p gs g1s g2s ss : ℝ) (hp : 0 < p) (hgs : 0 < gs)
    (eg1s : g1s = gs * (1 + p) / (1 + p ^ 2)) (eg2s : g2s = 2 * gs / (1 + p))
    (ess : ss = (1 - p) / (1 + p)) :
    g2s / g1s = 1 + ss ^ 2 := by
  subst ess eg2s eg1s
  field_simp
  ring

/-- The passage probability is recovered from ss = (1−p)/(1+p) as p = (1−ss)/(1+ss). -/
theorem passage_probability_from_ss (p ss : ℝ) (hp : 0 < p) (hne : 1 + ss ≠ 0) (ess : ss = (1 - p) / (1 + p)) :
    (1 - ss) / (1 + ss) = p := by
  subst ess
  field_simp
  ring

/-- The total jump rate gs equals the relaxation rate of the period-two wave divided by 1 + ss. -/
theorem total_rate_from_period_two_rate (p gs g2s ss : ℝ) (hp : 0 < p) (hgs : 0 < gs) (hne : 1 + ss ≠ 0)
    (eg2s : g2s = 2 * gs / (1 + p)) (ess : ss = (1 - p) / (1 + p)) :
    g2s / (1 + ss) = gs := by
  subst ess eg2s
  field_simp
  ring

/-- The expression gs(1+p)(1−cos θ)/(1−2p cos θ+p²) for the relaxation rate on the infinite row, where θ is the wave number times the site spacing, equals the ring rate g1s at θ = π/2. -/
theorem row_rate_at_half_pi_equals_ring_rate (p gs g1s : ℝ) (hp : 0 < p) (hgs : 0 < gs) (hne : 1 - 2 * p * cos (π / 2) + p ^ 2 ≠ 0)
    (eg1s : g1s = gs * (1 + p) / (1 + p ^ 2)) :
    gs * (1 + p) * (1 - cos (π / 2)) / (1 - 2 * p * cos (π / 2) + p ^ 2) = g1s := by
  subst eg1s
  norm_num

end GeometricallyDistributedAdatomJumpsOnA
